import Mathlib

/-!
# Silicon nitride stoichiometry from the refractive index

A uniform amorphous silicon nitride film contains only silicon and nitrogen, with atomic ratio x = N/Si. Each silicon atom forms four bonds and each nitrogen atom three, with no dangling or N–N bonds. Per silicon atom there are thus 3x Si–N bonds and (4 − 3x)/2 Si–Si bonds. The film's refractive index y is assumed to be the mean of a, the index of amorphous silicon, and b, the index of amorphous Si₃N₄, weighted by the Si–Si and Si–N bond densities respectively. All indices refer to the same wavelength and temperature, and a > b. The composition formula is x = 4(a − y)/(3(y + a − 2b)). Further, z is the film index at a second wafer site, and g and q are a scale factor and an offset common to all three indices. Variables are taken positive and denominators nonzero.
-/

open Real

namespace SiliconNitrideStoichiometryFromTheRefractive

/-- With 3x Si–N bonds and (4 − 3x)/2 Si–Si bonds per silicon atom, the fraction of bonds that are Si–N is 6x/(4 + 3x). -/
theorem si_n_bond_fraction (x : ℝ) (hx : 0 < x) (hne : (4 - 3 * x) / 2 + 3 * x ≠ 0) :
    3 * x / ((4 - 3 * x) / 2 + 3 * x) = 6 * x / (4 + 3 * x) := by
  grind

/-- The derivative of the Si–N bond fraction with respect to the ratio x is 24/(4 + 3x)². -/
theorem deriv_si_n_bond_fraction (x : ℝ) (hx : 0 < x) :
    deriv (fun x ↦ 6 * x / (4 + 3 * x)) x = 24 / (4 + 3 * x) ^ 2 := by
  have hder : HasDerivAt (fun x ↦ 6 * x / (4 + 3 * x)) _ x :=
    ((hasDerivAt_id' _).const_mul 6).fun_div (((hasDerivAt_id' _).const_mul 3).const_add 4) (by positivity)
  rw [hder.deriv]
  ring

/-- Inserting the composition formula for x into the bond-weighted index ((4 − 3x)a + 6xb)/(4 + 3x) returns the film index y. -/
theorem composition_formula_recovers_film_index (a b y : ℝ) (ha : 0 < a) (hb : 0 < b) (hy : 0 < y)
    (hne : 4 + 3 * (4 * (a - y) / (3 * (y + a - 2 * b))) ≠ 0)
    (hne1 : 3 * (y + a - 2 * b) ≠ 0) :
    ((4 - 3 * (4 * (a - y) / (3 * (y + a - 2 * b)))) * a + 6 * (4 * (a - y) / (3 * (y + a - 2 * b))) * b) / (4 + 3 * (4 * (a - y) / (3 * (y + a - 2 * b)))) = y := by
  grind

/-- When the film index equals the index b of Si₃N₄, the composition formula gives the stoichiometric ratio 4/3. -/
theorem composition_stoichiometric_at_nitride_index (a b : ℝ) (ha : 0 < a) (hb : 0 < b) (hne : 3 * (b + a - 2 * b) ≠ 0) :
    4 * (a - b) / (3 * (b + a - 2 * b)) = 4 / 3 := by
  grind

/-- The fraction 1 − 3x/4 of silicon atoms in excess of Si₃N₄ stoichiometry, with x from the composition formula, equals 2(y − b)/(y + a − 2b). -/
theorem excess_silicon_fraction_from_index (a b y : ℝ) (ha : 0 < a) (hb : 0 < b) (hy : 0 < y) (hne : y + a - 2 * b ≠ 0) :
    1 - (a - y) / (y + a - 2 * b) = 2 * (y - b) / (y + a - 2 * b) := by
  field_simp
  ring

/-- The composition formula can be written as 8(a − b)/(3(y + a − 2b)) − 4/3, in which the film index y appears only once. -/
theorem composition_formula_equivalent_form (a b y : ℝ) (ha : 0 < a) (hb : 0 < b) (hy : 0 < y) (hne : 3 * (y + a - 2 * b) ≠ 0) :
    4 * (a - y) / (3 * (y + a - 2 * b)) = 8 * (a - b) / (3 * (y + a - 2 * b)) - 4 / 3 := by
  grind

/-- The ratio N/Si inferred at a site with index y, minus that inferred at a site with index z, is exactly −8(a − b)(y − z)/(3(y + a − 2b)(z + a − 2b)). -/
theorem composition_difference_between_sites (a b y z : ℝ) (ha : 0 < a) (hb : 0 < b) (hy : 0 < y) (hz : 0 < z)
    (hne : 3 * (y + a - 2 * b) ≠ 0) (hne1 : 3 * (z + a - 2 * b) ≠ 0)
    (hne2 : 3 * (y + a - 2 * b) * (z + a - 2 * b) ≠ 0) :
    4 * (a - y) / (3 * (y + a - 2 * b)) - 4 * (a - z) / (3 * (z + a - 2 * b)) = (-8) * (a - b) * (y - z) / (3 * (y + a - 2 * b) * (z + a - 2 * b)) := by
  grind

/-- At fixed a and b, the derivative of the inferred ratio N/Si with respect to the film index y is −8(a − b)/(3(y + a − 2b)²). -/
theorem deriv_composition_wrt_film_index (a b y : ℝ) (ha : 0 < a) (hb : 0 < b) (hy : 0 < y) (hne : 3 * (y + a - 2 * b) ≠ 0)
    (hne1 : 3 * (y + a - 2 * b) ^ 2 ≠ 0) :
    deriv (fun y ↦ 4 * (a - y) / (3 * (y + a - 2 * b))) y = (-8) * (a - b) / (3 * (y + a - 2 * b) ^ 2) := by
  have hder : HasDerivAt (fun y ↦ 4 * (a - y) / (3 * (y + a - 2 * b))) _ y :=
    (((hasDerivAt_id' _).const_sub a).const_mul 4).fun_div ((((hasDerivAt_id' _).add_const a).sub_const (2 * b)).const_mul 3) hne
  rw [hder.deriv]
  field_simp
  ring

/-- At fixed y and b, the derivative of the inferred ratio N/Si with respect to the index a of amorphous silicon is 8(y − b)/(3(y + a − 2b)²). -/
theorem deriv_composition_wrt_silicon_index (a b y : ℝ) (ha : 0 < a) (hb : 0 < b) (hy : 0 < y) (hne : 3 * (y + a - 2 * b) ≠ 0)
    (hne1 : 3 * (y + a - 2 * b) ^ 2 ≠ 0) :
    deriv (fun a ↦ 4 * (a - y) / (3 * (y + a - 2 * b))) a = 8 * (y - b) / (3 * (y + a - 2 * b) ^ 2) := by
  have hder : HasDerivAt (fun a ↦ 4 * (a - y) / (3 * (y + a - 2 * b))) _ a :=
    (((hasDerivAt_id' _).sub_const y).const_mul 4).fun_div ((((hasDerivAt_id' _).const_add y).sub_const (2 * b)).const_mul 3) hne
  rw [hder.deriv]
  field_simp
  ring

/-- At fixed y and a, the derivative of the inferred ratio N/Si with respect to the index b of Si₃N₄ is 8(a − y)/(3(y + a − 2b)²). -/
theorem deriv_composition_wrt_nitride_index (a b y : ℝ) (ha : 0 < a) (hb : 0 < b) (hy : 0 < y) (hne : 3 * (y + a - 2 * b) ≠ 0)
    (hne1 : 3 * (y + a - 2 * b) ^ 2 ≠ 0) :
    deriv (fun b ↦ 4 * (a - y) / (3 * (y + a - 2 * b))) b = 8 * (a - y) / (3 * (y + a - 2 * b) ^ 2) := by
  have hder : HasDerivAt (fun b ↦ 4 * (a - y) / (3 * (y + a - 2 * b))) _ b :=
    (hasDerivAt_const _ (4 * (a - y))).fun_div ((((hasDerivAt_id' _).const_mul 2).const_sub (y + a)).const_mul 3) hne
  rw [hder.deriv]
  field_simp
  ring

/-- Multiplying all three indices by the same positive factor g and adding the same positive offset q leaves the inferred ratio N/Si unchanged. -/
theorem composition_invariant_under_common_scale_and_offset (a b y g q : ℝ) (ha : 0 < a) (hb : 0 < b) (hy : 0 < y) (hg : 0 < g) (hq : 0 < q)
    (hne : 3 * (g * y + q + (g * a + q) - 2 * (g * b + q)) ≠ 0)
    (hne1 : 3 * (y + a - 2 * b) ≠ 0) :
    4 * (g * a + q - (g * y + q)) / (3 * (g * y + q + (g * a + q) - 2 * (g * b + q))) = 4 * (a - y) / (3 * (y + a - 2 * b)) := by
  grind

/-- The derivative of the inferred ratio N/Si with respect to the film index is four times as large at the nitride end, y = b, as at the silicon end, y = a. -/
theorem sensitivity_at_nitride_end_four_times_silicon_end (a b : ℝ) (ha : 0 < a) (hb : 0 < b) (hne : 3 * (b + a - 2 * b) ≠ 0)
    (hne1 : 3 * (a + a - 2 * b) ≠ 0) :
    deriv (fun y ↦ 4 * (a - y) / (3 * (y + a - 2 * b))) b = 4 * deriv (fun y ↦ 4 * (a - y) / (3 * (y + a - 2 * b))) a := by
  have hder1 : HasDerivAt (fun y ↦ 4 * (a - y) / (3 * (y + a - 2 * b))) _ b :=
    (((hasDerivAt_id' _).const_sub a).const_mul 4).fun_div ((((hasDerivAt_id' _).add_const a).sub_const (2 * b)).const_mul 3) (by positivity)
  have hder2 : HasDerivAt (fun y ↦ 4 * (a - y) / (3 * (y + a - 2 * b))) _ a :=
    (((hasDerivAt_id' _).const_sub a).const_mul 4).fun_div ((((hasDerivAt_id' _).add_const a).sub_const (2 * b)).const_mul 3) (by positivity)
  rw [hder1.deriv, hder2.deriv]
  grind

end SiliconNitrideStoichiometryFromTheRefractive
